import Mathlib

/-!
# Van der Waals coefficient C₃ of a molecule above a surface: frequency exponents and surface response

A molecule at height z above a flat half-space has the energy −C₃/z³. Premises are zero temperature, a local surface response, leading order in the polarisability, and z small enough to neglect retardation. At imaginary frequency ix, the polarisability volume is α₀/(1 + x²/a²) and the surface response (ε − 1)/(ε + 1) is g₀/(1 + x²/b²), which gives C₃ = ħα₀g₀ab/[8(a + b)].

In the first three theorems, a is the molecular frequency and b the surface frequency. A local exponent is the derivative of the logarithm of a quantity with respect to the logarithm of a frequency.

In the last theorem, b is instead the resonance frequency of the material's dielectric function ε(ix) = 1 + s/(1 + x²/b²), and s is its static susceptibility ε(0) − 1.
-/

open Real

namespace VanDerWaalsCoefficientCOf

/-- At fixed molecular frequency a, the frequency factor ab/(a + b) of C₃ has the local exponent 1/(1 + b/a) in the surface frequency b. -/
theorem local_exponent_in_surface_frequency (a b : ℝ) (ha : 0 < a) (hb : 0 < b) :
    b * deriv (fun b ↦ log (a * b / (a + b))) b = 1 / (1 + b / a) := by
  have hder : HasDerivAt (fun b ↦ log (a * b / (a + b))) _ b :=
    (((hasDerivAt_id' _).const_mul a).fun_div ((hasDerivAt_id' _).const_add a) (by positivity)).log (by positivity)
  rw [hder.deriv]
  field_simp
  ring

/-- At fixed surface frequency b, the frequency factor ab/(a + b) of C₃ has the local exponent (b/a)/(1 + b/a) in the molecular frequency a. -/
theorem local_exponent_in_molecular_frequency (a b : ℝ) (ha : 0 < a) (hb : 0 < b) :
    a * deriv (fun a ↦ log (a * b / (a + b))) a = b / a / (1 + b / a) := by
  have hder : HasDerivAt (fun a ↦ log (a * b / (a + b))) _ a :=
    (((hasDerivAt_id' _).mul_const b).fun_div ((hasDerivAt_id' _).add_const b) (by positivity)).log (by positivity)
  rw [hder.deriv]
  field_simp
  ring

/-- At fixed oscillator strength, where α₀ is proportional to 1/a², the frequency factor of C₃ becomes b/(a(a + b)). Its local exponent in the molecular frequency a, at fixed b, is −1 − a/(a + b). -/
theorem local_exponent_in_molecular_frequency_at_fixed_oscillator_strength (a b : ℝ) (ha : 0 < a) (hb : 0 < b) :
    a * deriv (fun a ↦ log (b / (a * (a + b)))) a = (-1) - a / (a + b) := by
  have hder : HasDerivAt (fun a ↦ log (b / (a * (a + b)))) _ a :=
    ((hasDerivAt_const _ b).fun_div ((hasDerivAt_id' _).fun_mul ((hasDerivAt_id' _).add_const b)) (by positivity)).log (by positivity)
  rw [hder.deriv]
  field_simp
  ring

/-- For a dielectric function with a single resonance at b, the surface response (ε − 1)/(ε + 1) also has the single-resonance form. Its static value is s/(s + 2) and its squared frequency is b²(1 + s/2). -/
theorem surface_response_of_single_resonance_dielectric (x b s : ℝ) (hx : 0 < x) (hb : 0 < b) (hs : 0 < s) :
    s / (1 + x ^ 2 / b ^ 2) / (2 + s / (1 + x ^ 2 / b ^ 2)) = s / (s + 2) / (1 + x ^ 2 / (b ^ 2 * (1 + s / 2))) := by
  field_simp
  ring

end VanDerWaalsCoefficientCOf
